import Mathlib

/-!
# Si 2p signals of a fluorinated layer on a silicon crystal

A flat, uniform layer of SiF, SiF₂ and SiF₃ groups covers an infinitely deep silicon crystal. Si 2p photoelectrons are attenuated exponentially with depth, equally in both materials. L is the electron attenuation length times the cosine of the emission angle from the surface normal. n is the number of Si atoms per volume in the crystal, and rho is the layer's Si density divided by the crystal's. C is the detected peak area per unit depth and unit Si density without attenuation. x is the layer thickness, and dl is the thickness of a thin crystal slab, much smaller than L. Isub is the area of the crystal's unshifted peak, and Ilay is the total area of the layer's fluorine-shifted peaks. a and b are the ratios Ilay/Isub at 0° and 60° from the normal; they give the density ratio as a²/(b − 2a).
-/

open Real

namespace SiPSignalsOfAFluorinated

/-- A thin slab of crystal is added to a bare crystal whose signal is C·n·L. With the attenuation by the slab and the slab's own signal both taken to first order in dl, the total signal is still C·n·L. -/
theorem bare_crystal_signal_unchanged_to_first_order_by_thin_slab (L n C dl : ℝ) (hL : 0 < L) (hn : 0 < n) (hC : 0 < C) (hdl : 0 < dl) :
    (1 - dl / L) * (C * n * L) + C * n * dl = C * n * L := by
  field_simp
  ring

/-- The derivative of the crystal's signal with respect to the layer thickness x is −Isub/L. -/
theorem deriv_crystal_signal_wrt_layer_thickness (x L n C Isub : ℝ) (hx : 0 < x) (hL : 0 < L) (hn : 0 < n) (hC : 0 < C)
    (eIsub : Isub = C * n * L * exp ((-x) / L)) :
    deriv (fun x ↦ C * n * L * exp ((-x) / L)) x = (-Isub) / L := by
  subst eIsub
  have hder : HasDerivAt (fun x ↦ C * n * L * exp ((-x) / L)) _ x :=
    ((hasDerivAt_id' _).fun_neg.div_const L).exp.const_mul (C * n * L)
  rw [hder.deriv]
  ring

/-- The derivative of the layer's signal with respect to its thickness x is C·rho·n − Ilay/L. -/
theorem deriv_layer_signal_wrt_layer_thickness (x L rho n C Ilay : ℝ) (hx : 0 < x) (hL : 0 < L) (hrho : 0 < rho) (hn : 0 < n)
    (hC : 0 < C) (eIlay : Ilay = C * rho * n * L * (1 - exp ((-x) / L))) :
    deriv (fun x ↦ C * rho * n * L * (1 - exp ((-x) / L))) x = C * rho * n - Ilay / L := by
  subst eIlay
  have hder : HasDerivAt (fun x ↦ C * rho * n * L * (1 - exp ((-x) / L))) _ x :=
    (((hasDerivAt_id' _).fun_neg.div_const L).exp.const_sub 1).const_mul (C * rho * n * L)
  rw [hder.deriv]
  field_simp
  ring

/-- The layer's signal plus rho times the crystal's signal equals C·rho·n·L, whatever the layer thickness. -/
theorem weighted_signal_sum_independent_of_thickness (x L rho n C Ilay Isub : ℝ) (hx : 0 < x) (hL : 0 < L) (hrho : 0 < rho) (hn : 0 < n)
    (hC : 0 < C) (eIlay : Ilay = C * rho * n * L * (1 - exp ((-x) / L)))
    (eIsub : Isub = C * n * L * exp ((-x) / L)) :
    Ilay + rho * Isub = C * rho * n * L := by
  subst eIsub eIlay
  ring

/-- The derivative of the layer-to-crystal signal ratio with respect to the layer thickness x is (Ilay/Isub + rho)/L. -/
theorem deriv_signal_ratio_wrt_layer_thickness (x L rho n C Ilay Isub : ℝ) (hx : 0 < x) (hL : 0 < L) (hrho : 0 < rho) (hn : 0 < n)
    (hC : 0 < C) (eIlay : Ilay = C * rho * n * L * (1 - exp ((-x) / L)))
    (eIsub : Isub = C * n * L * exp ((-x) / L)) :
    deriv (fun x ↦ C * rho * n * L * (1 - exp ((-x) / L)) / (C * n * L * exp ((-x) / L))) x = (Ilay / Isub + rho) / L := by
  subst eIsub eIlay
  have hder : HasDerivAt (fun x ↦ C * rho * n * L * (1 - exp ((-x) / L)) / (C * n * L * exp ((-x) / L))) _ x :=
    ((((hasDerivAt_id' _).fun_neg.div_const L).exp.const_sub 1).const_mul (C * rho * n * L)).fun_div (((hasDerivAt_id' _).fun_neg.div_const L).exp.const_mul (C * n * L)) (by positivity)
  rw [hder.deriv]
  field_simp
  ring

/-- The relative change of the density ratio a²/(b − 2a) per relative change of the normal-emission signal ratio a, at fixed b, is 2(b − a)/(b − 2a) to first order. -/
theorem relative_sensitivity_of_density_ratio_to_normal_emission_ratio (a b : ℝ) (ha : 0 < a) (hb : 0 < b) (hne : a ^ 2 / (b - 2 * a) ≠ 0)
    (hne1 : b - 2 * a ≠ 0) :
    deriv (fun a ↦ a ^ 2 / (b - 2 * a)) a * a / (a ^ 2 / (b - 2 * a)) = 2 * (b - a) / (b - 2 * a) := by
  have hder : HasDerivAt (fun a ↦ a ^ 2 / (b - 2 * a)) _ a :=
    ((hasDerivAt_id' _).fun_pow 2).fun_div (((hasDerivAt_id' _).const_mul 2).const_sub b) hne1
  rw [hder.deriv]
  field_simp
  ring

/-- The relative change of the density ratio a²/(b − 2a) per relative change of the 60° signal ratio b, at fixed a, is −b/(b − 2a) to first order. -/
theorem relative_sensitivity_of_density_ratio_to_sixty_degree_ratio (a b : ℝ) (ha : 0 < a) (hb : 0 < b) (hne : a ^ 2 / (b - 2 * a) ≠ 0)
    (hne1 : b - 2 * a ≠ 0) :
    deriv (fun b ↦ a ^ 2 / (b - 2 * a)) b * b / (a ^ 2 / (b - 2 * a)) = (-b) / (b - 2 * a) := by
  have hder : HasDerivAt (fun b ↦ a ^ 2 / (b - 2 * a)) _ b :=
    (hasDerivAt_const _ (a ^ 2)).fun_div ((hasDerivAt_id' _).sub_const (2 * a)) hne1
  rw [hder.deriv]
  field_simp
  ring

end SiPSignalsOfAFluorinated
